import Mathlib

/-!
# Work of forming a crystal nucleus: cube, general shape and spherical cap

A crystal nucleus forms in an amorphous film. Its interface energy does not depend on its size, and strain energy is set to zero. The work of formation is the interface energy times the effective interface area, minus the driving force times the volume.

sig is the interface energy per area between crystal and amorphous film. g is the driving force: the free energy per volume of the amorphous film minus that of the crystal. A nucleus of fixed shape and size L has effective interface area A·L² and volume B·L³. The critical size is the one at which the work of formation is largest.

For a spherical cap on a flat substrate, b is the radius of the sphere to which the cap belongs, and q is the cosine of the contact angle. By Young's equation, the base area enters the effective interface area with the factor −q.
-/

open Real

namespace WorkOfFormingACrystalNucleus

/-- A cubic nucleus with the critical edge 4·sig/g has the work of formation 32·sig³/g². -/
theorem cube_work_at_critical_edge (sig g : ℝ) (hsig : 0 < sig) (hg : 0 < g) :
    6 * sig * (4 * sig / g) ^ 2 - g * (4 * sig / g) ^ 3 = 32 * sig ^ 3 / g ^ 2 := by
  field_simp
  ring

/-- A nucleus with effective interface area A·L² and volume B·L³ has the work of formation 4·A³·sig³/(27·B²·g²) at the critical size L = 2·A·sig/(3·B·g). -/
theorem fixed_shape_work_at_critical_size (sig g A B : ℝ) (hsig : 0 < sig) (hg : 0 < g) (hA : 0 < A) (hB : 0 < B) :
    A * sig * (2 * A * sig / (3 * B * g)) ^ 2 - B * g * (2 * A * sig / (3 * B * g)) ^ 3 = 4 * A ^ 3 * sig ^ 3 / (27 * B ^ 2 * g ^ 2) := by
  field_simp
  ring

/-- For a spherical cap with q > 0, the curved area minus q times the base area equals the area 4πb² of the full sphere times the wetting factor (2 − 3q + q³)/4. -/
theorem cap_effective_area_eq_sphere_area_mul_wetting_factor (b q : ℝ) (hb : 0 < b) (hq : 0 < q) :
    2 * π * b ^ 2 * (1 - q) - q * π * b ^ 2 * (1 - q ^ 2) = 4 * π * b ^ 2 * (2 - 3 * q + q ^ 3) / 4 := by
  ring

end WorkOfFormingACrystalNucleus
